import Mathlib

/-!
# Side heat loss and the melting isotherm in a crystal pulled from its melt

A cylindrical silicon crystal is pulled upward from its melt and loses heat through its side. The temperature T is steady and axisymmetric, the conductivity is constant, and heat carried by the crystal's motion is neglected. Near the interface, the axial gradient is taken to be the same at all radii of a horizontal plane. The interface is the isotherm at the melting temperature T_m. The temperature field is

T − T_m = −gs·z + qs/(kk·Rs)·(z² + (Rs² − r²)/2).

Here z is the height above the edge of the interface, r the distance from the axis, Rs the crystal radius, kk the thermal conductivity of the solid, qs the net heat flux leaving the side, and gs = −∂T/∂z at z = 0. In the dimensionless form, u = qs/(kk·gs), and y is the height of the interface at its centre above its edge, divided by Rs.
-/

open Real

namespace SideHeatLossAndTheMelting

/-- For the given temperature field, the outward conductive heat flux at the side of the crystal, −kk·∂T/∂r at r = Rs, equals qs at every height z > 0. -/
theorem side_heat_flux_of_temperature_field (z Rs gs qs kk : ℝ) (hz : 0 < z) (hRs : 0 < Rs) (hgs : 0 < gs) (hqs : 0 < qs)
    (hkk : 0 < kk) :
    (-kk) * deriv (fun r ↦ (-gs) * z + qs / (kk * Rs) * (z ^ 2 + (Rs ^ 2 - r ^ 2) / 2)) Rs = qs := by
  have hder : HasDerivAt (fun r ↦ (-gs) * z + qs / (kk * Rs) * (z ^ 2 + (Rs ^ 2 - r ^ 2) / 2)) _ Rs :=
    ((((((hasDerivAt_id' _).fun_pow 2).const_sub (Rs ^ 2)).div_const 2).const_add (z ^ 2)).const_mul (qs / (kk * Rs))).const_add ((-gs) * z)
  rw [hder.deriv]
  field_simp
  ring

/-- The given temperature field has T − T_m = 0 at the edge of the interface, where r = Rs and z = 0. -/
theorem interface_edge_at_melting_temperature (Rs gs qs kk : ℝ) (hRs : 0 < Rs) (hgs : 0 < gs) (hqs : 0 < qs) (hkk : 0 < kk) :
    (-gs) * 0 + qs / (kk * Rs) * (0 ^ 2 + (Rs ^ 2 - Rs ^ 2) / 2) = 0 := by
  ring

/-- For y = (1 − √(1 − 2u²))/(2u) with u > 0, the axial temperature gradient ∂T/∂z at the centre of the interface, divided by gs, is −1 + 2uy = −√(1 − 2u²). -/
theorem axial_gradient_at_interface_centre (u y : ℝ) (hu : 0 < u) (ey : y = (1 - √(1 - 2 * u ^ 2)) / (2 * u)) :
    (-1) + 2 * u * y = -√(1 - 2 * u ^ 2) := by
  subst ey
  field_simp
  ring

end SideHeatLossAndTheMelting
